import Mathlib

/-!
# Algebra of the adsorption isotherm for rigid rods on a long row of sites

Rigid rods, each covering k consecutive sites, adsorb on a long row of equivalent sites in equilibrium with an ideal gas at pressure p. They cannot overlap and do not otherwise interact. With K the adsorption constant for one placement of one rod, the row's grand partition function grows by a factor x per site, where x > 1 solves xᵏ⁻¹(x − 1) = Kp.

In the theorems, u = x − 1 > 0, and k is the rod length in sites, treated as a positive real number. The fraction of sites covered is thu; for k = 4 it is thu4. The relation thu = ku/(1 + ku), which comes from the site occupation probabilities, is taken as a premise. The theorems are algebraic steps toward the isotherm Kp = (θ/k)[1 − (k − 1)θ/k]ᵏ⁻¹/(1 − θ)ᵏ, where θ is the coverage.
-/

open Real

namespace AlgebraOfTheAdsorptionIsothermFor

/-- If the coverage is thu = ku/(1 + ku), then the number of rods per empty site, thu/(k(1 − thu)), equals u, the growth factor minus one. -/
theorem rods_per_empty_site_eq_growth_factor_sub_one (u k thu : ℝ) (hu : 0 < u) (hk : 0 < k) (hne : k * (1 - thu) ≠ 0)
    (ethu : thu = k * u / (1 + k * u)) :
    thu / (k * (1 - thu)) = u := by
  subst ethu
  field_simp
  ring

/-- If the coverage is thu = ku/(1 + ku), then [1 − (k − 1)·thu/k]/(1 − thu) equals the growth factor 1 + u. -/
theorem growth_factor_in_terms_of_coverage (u k thu : ℝ) (hu : 0 < u) (hk : 0 < k) (hne : 1 - thu ≠ 0)
    (ethu : thu = k * u / (1 + k * u)) :
    (1 - (k - 1) * thu / k) / (1 - thu) = 1 + u := by
  subst ethu
  field_simp
  ring

/-- For rods covering four sites, with coverage thu4 = 4u/(1 + 4u), the isotherm expression (thu4/4)(1 − 3·thu4/4)³/(1 − thu4)⁴ equals (1 + u)³u, which is x³(x − 1) for the growth factor x = 1 + u. -/
theorem four_site_isotherm_expression_in_terms_of_growth_factor (u thu4 : ℝ) (hu : 0 < u) (hne : (1 - thu4) ^ 4 ≠ 0) (ethu4 : thu4 = 4 * u / (1 + 4 * u)) :
    thu4 / 4 * (1 - 3 * thu4 / 4) ^ 3 / (1 - thu4) ^ 4 = (1 + u) ^ 3 * u := by
  subst ethu4
  field_simp
  ring

end AlgebraOfTheAdsorptionIsothermFor
